import Mathlib

/-!
# Field and electron density in a polar nitride barrier

An AlGaN or InAlN barrier of thickness L lies between a Schottky gate and GaN. The interface carries the positive polarisation charge sg per area and an electron gas, whose charge per area has magnitude m0 at zero bias. The barrier has no net space charge, the field in the GaN below the gas is zero, and the reverse bias v drops across the barrier alone. ep is the absolute static permittivity of the barrier.

Leakage electrons drift and diffuse through a continuum of states in the barrier, with constant current density and the Einstein relation. Their density is ng at the gate end and nc at the channel end. w = qF/(kT), where q is the elementary charge, F the magnitude of the uniform barrier field, k the Boltzmann constant and T the temperature.
-/

open Real

namespace FieldAndElectronDensityInA

/-- If the magnitude of the electron gas charge per area is m0 − ep·v/L, the barrier field given by Gauss's law equals the zero-bias field (sg − m0)/ep plus v/L. -/
theorem barrier_field_eq_zero_bias_field_add_bias_over_thickness (sg m0 ep v L : ℝ) (hsg : 0 < sg) (hm0 : 0 < m0) (hep : 0 < ep) (hv : 0 < v) (hL : 0 < L) :
    (sg - (m0 - ep * v / L)) / ep = (sg - m0) / ep + v / L := by
  field_simp
  ring

/-- The density profile A + B·exp(w·x), with A = (ng·exp(w·L) − nc)/(exp(w·L) − 1) and B = (nc − ng)/(exp(w·L) − 1), has the value nc at the channel end x = L. -/
theorem drift_diffusion_profile_at_channel_end (L w ng nc : ℝ) (hL : 0 < L) (hw : 0 < w) (hng : 0 < ng) (hnc : 0 < nc)
    (hne : exp (w * L) - 1 ≠ 0) :
    (ng * exp (w * L) - nc) / (exp (w * L) - 1) + (nc - ng) / (exp (w * L) - 1) * exp (w * L) = nc := by
  field_simp
  ring

end FieldAndElectronDensityInA
